import Mathlib

/-!
# Escape of a surface molecule from a pair of states

A precursor molecule on SiO₂ switches between a physisorbed state 1 and a chelated state 2 until it leaves the pair. It hops 1 → 2 at rate a and 2 → 1 at rate b, and exits from state 1 at rate e1 and from state 2 at rate e2. The rates are positive, constant and dependent on the present state alone.

D stands for a·e2 + b·e1 + e1·e2, and s for the sum of the four rates. The decay rates λ of the state probabilities solve λ² − sλ + D = 0.

For a start in state 1, Tm is the mean escape time, tauA and tauB are the mean total times spent in states 1 and 2 before escape, and pA is the probability of leaving through state 1. NA1 and NB1 are the mean numbers of hops between the states before escape, for a start in state 1 and state 2. The formulas for these quantities enter as premises.
-/

open Real

namespace EscapeOfASurfaceMoleculeFrom

/-- For a start in state 1, the mean total times spent in the two states add up to the mean escape time. -/
theorem residence_times_add_to_mean_escape_time (a b e1 e2 D Tm tauA tauB : ℝ) (ha : 0 < a) (hb : 0 < b) (he1 : 0 < e1) (he2 : 0 < e2)
    (eD : D = a * e2 + b * e1 + e1 * e2) (eTm : Tm = (a + b + e2) / D)
    (etauA : tauA = (b + e2) / D) (etauB : tauB = a / D) :
    tauA + tauB = Tm := by
  subst etauB etauA eTm eD
  ring

/-- For a start in state 1, the probability pA of leaving through state 1 and the probability e2·tauB of leaving through state 2 add up to 1. -/
theorem exit_probabilities_sum_to_one (a b e1 e2 D pA tauB : ℝ) (ha : 0 < a) (hb : 0 < b) (he1 : 0 < e1) (he2 : 0 < e2)
    (eD : D = a * e2 + b * e1 + e1 * e2) (epA : pA = e1 * (b + e2) / D)
    (etauB : tauB = a / D) :
    pA + e2 * tauB = 1 := by
  subst etauB epA eD
  field_simp
  ring

/-- For a start in state 2, one minus the probability e2(a + e1)/D of leaving through state 2 equals b·e1/D, the probability of leaving through state 1. -/
theorem exit_through_state_one_from_state_two (a b e1 e2 D : ℝ) (ha : 0 < a) (hb : 0 < b) (he1 : 0 < e1) (he2 : 0 < e2)
    (eD : D = a * e2 + b * e1 + e1 * e2) :
    1 - e2 * (a + e1) / D = b * e1 / D := by
  subst eD
  field_simp
  ring

/-- The discriminant s² − 4D of the quadratic equation for the decay rates equals (a + e1 − b − e2)² + 4ab. -/
theorem decay_rate_discriminant_eq (a b e1 e2 D s : ℝ) (ha : 0 < a) (hb : 0 < b) (he1 : 0 < e1) (he2 : 0 < e2)
    (eD : D = a * e2 + b * e1 + e1 * e2) (es : s = a + b + e1 + e2) :
    s ^ 2 - 4 * D = (a + e1 - b - e2) ^ 2 + 4 * a * b := by
  subst es eD
  ring

/-- The mean number of hops for a start in state 1 equals the probability a/(a + e1) that the next event is a hop to state 2, times one plus the mean number of hops for a start in state 2. -/
theorem mean_hops_from_state_one_first_step (a b e1 e2 D NA1 NB1 : ℝ) (ha : 0 < a) (hb : 0 < b) (he1 : 0 < e1) (he2 : 0 < e2)
    (eD : D = a * e2 + b * e1 + e1 * e2) (eNA1 : NA1 = a * (2 * b + e2) / D)
    (eNB1 : NB1 = b * (2 * a + e1) / D) :
    NA1 = a / (a + e1) * (1 + NB1) := by
  subst eNB1 eNA1 eD
  field_simp
  ring

/-- The mean number of hops for a start in state 2 equals the probability b/(b + e2) that the next event is a hop to state 1, times one plus the mean number of hops for a start in state 1. -/
theorem mean_hops_from_state_two_first_step (a b e1 e2 D NA1 NB1 : ℝ) (ha : 0 < a) (hb : 0 < b) (he1 : 0 < e1) (he2 : 0 < e2)
    (eD : D = a * e2 + b * e1 + e1 * e2) (eNA1 : NA1 = a * (2 * b + e2) / D)
    (eNB1 : NB1 = b * (2 * a + e1) / D) :
    NB1 = b / (b + e2) * (1 + NA1) := by
  subst eNB1 eNA1 eD
  field_simp
  ring

end EscapeOfASurfaceMoleculeFrom
